import Mathlib

/-!
# Columnar recombination and the Gaussian-shape assumption

An ion track leaves a uniform column of electrons and holes with equal densities n, obeying ∂n/∂t = Ds∇²n − ks·n² (constant diffusivity Ds and recombination coefficient ks; no field or trapping). The initial profile is Gaussian with 1/e radius bs. Free diffusion gives the normalised profile G = exp(−r²/s)/(πs) at distance r from the axis and time t, where s = bs²+4Ds·t. The Gaussian-shape assumption sets n = N·G, with line density N (pairs per length). Ns is the initial N in the logarithmic law, but the current N in the residual.

The shape factor is χ = (2πs/N²)∫n²d²r. In its expansion, x is the coupling ks·N(0)/(8πDs), Ls = ln(s/bs²) and y = ln((4−exp(−Ls))/3). In the partial fractions, x is instead an earlier s divided by the current s.

Without diffusion, a density nu decays in time th to φ = nu/(1+ks·th·nu).
-/

open Real

namespace ColumnarRecombinationAndTheGaussianShape

/-- The line density N given by the logarithmic law 1/N = 1/Ns + ks/(8πDs)·ln(1 + 4Ds·t/bs²) satisfies dN/dt = −ks·N²/(2πs), with s = bs² + 4Ds·t. -/
theorem logarithmic_law_satisfies_gaussian_rate_equation (t Ds ks bs Ns : ℝ) (ht : 0 < t) (hDs : 0 < Ds) (hks : 0 < ks) (hbs : 0 < bs)
    (hNs : 0 < Ns) (hne : 1 / Ns + ks / (8 * π * Ds) * log (1 + 4 * Ds * t / bs ^ 2) ≠ 0)
    (hne1 : (1 / Ns + ks / (8 * π * Ds) * log (1 + 4 * Ds * t / bs ^ 2)) ^ 2 ≠ 0) :
    deriv (fun t ↦ 1 / (1 / Ns + ks / (8 * π * Ds) * log (1 + 4 * Ds * t / bs ^ 2))) t = (-ks) / (2 * π * (bs ^ 2 + 4 * Ds * t)) / (1 / Ns + ks / (8 * π * Ds) * log (1 + 4 * Ds * t / bs ^ 2)) ^ 2 := by
  have hder : HasDerivAt (fun t ↦ 1 / (1 / Ns + ks / (8 * π * Ds) * log (1 + 4 * Ds * t / bs ^ 2))) _ t :=
    (hasDerivAt_const _ 1).fun_div (((((((hasDerivAt_id' _).const_mul (4 * Ds)).div_const (bs ^ 2)).const_add 1).log (by positivity)).const_mul (ks / (8 * π * Ds))).const_add (1 / Ns)) hne
  rw [hder.deriv]
  field_simp
  ring

/-- For the Gaussian profile Ns·G, the amplitude-decay term −ks·Ns²/(2πs)·G and the recombination term ks·(Ns·G)² add up to the residual ks·Ns²/(2πs)·G·(2exp(−r²/s) − 1). -/
theorem gaussian_profile_residual (r s ks Ns : ℝ) (hr : 0 < r) (hs : 0 < s) (hks : 0 < ks) (hNs : 0 < Ns) :
    (-ks) * Ns ^ 2 / (2 * π * s) * exp ((-r ^ 2) / s) / (π * s) + ks * (Ns * exp ((-r ^ 2) / s) / (π * s)) ^ 2 = ks * Ns ^ 2 / (2 * π * s) * exp ((-r ^ 2) / s) / (π * s) * (2 * exp ((-r ^ 2) / s) - 1) := by
  ring

/-- The integrand 1/(x(1 − x/4)) in the first-order correction to ∫n²d²r splits into 1/x + 1/(4 − x). -/
theorem overlap_integrand_partial_fractions (x : ℝ) (hx : 0 < x) (hne : x * (1 - x / 4) ≠ 0) (hne1 : 4 - x ≠ 0) :
    1 / (x * (1 - x / 4)) = 1 / x + 1 / (4 - x) := by
  field_simp
  ring

/-- The ratio (1 − 2x(Ls + y))/(1 − x·Ls)², which is the shape factor formed from the first-order expressions for ∫n²d²r and N, has derivative −2y with respect to the coupling x at x = 0. -/
theorem shape_factor_slope_at_zero_coupling (y Ls : ℝ) (hy : 0 < y) (hLs : 0 < Ls) (hne : (1 - 0 * Ls) ^ 2 ≠ 0) :
    deriv (fun x ↦ (1 - 2 * x * (Ls + y)) / (1 - x * Ls) ^ 2) 0 = (-2) * y := by
  have hder : HasDerivAt (fun x ↦ (1 - 2 * x * (Ls + y)) / (1 - x * Ls) ^ 2) _ 0 :=
    ((((hasDerivAt_id' _).const_mul 2).mul_const (Ls + y)).const_sub 1).fun_div ((((hasDerivAt_id' _).mul_const Ls).const_sub 1).fun_pow 2) (by positivity)
  rw [hder.deriv]
  ring

/-- The density φ = nu/(1 + ks·th·nu) satisfies the recombination equation without diffusion, ∂φ/∂th = −ks·φ². -/
theorem diffusionless_decay_satisfies_recombination_equation (ks nu th : ℝ) (hks : 0 < ks) (hnu : 0 < nu) (hth : 0 < th) :
    deriv (fun th ↦ nu / (1 + ks * th * nu)) th = (-ks) * (nu / (1 + ks * th * nu)) ^ 2 := by
  have hder : HasDerivAt (fun th ↦ nu / (1 + ks * th * nu)) _ th :=
    (hasDerivAt_const _ nu).fun_div ((((hasDerivAt_id' _).const_mul ks).mul_const nu).const_add 1) (by positivity)
  rw [hder.deriv]
  field_simp
  ring

/-- The derivatives of φ = nu/(1 + ks·th·nu) with respect to the elapsed time th and the initial density nu are related by ∂φ/∂th = −ks·nu²·∂φ/∂nu. -/
theorem diffusionless_decay_time_derivative_via_initial_density (ks nu th : ℝ) (hks : 0 < ks) (hnu : 0 < nu) (hth : 0 < th) :
    deriv (fun th ↦ nu / (1 + ks * th * nu)) th = (-ks) * nu ^ 2 * deriv (fun nu ↦ nu / (1 + ks * th * nu)) nu := by
  have hder1 : HasDerivAt (fun th ↦ nu / (1 + ks * th * nu)) _ th :=
    (hasDerivAt_const _ nu).fun_div ((((hasDerivAt_id' _).const_mul ks).mul_const nu).const_add 1) (by positivity)
  have hder2 : HasDerivAt (fun nu ↦ nu / (1 + ks * th * nu)) _ nu :=
    (hasDerivAt_id' _).fun_div (((hasDerivAt_id' _).const_mul (ks * th)).const_add 1) (by positivity)
  rw [hder1.deriv, hder2.deriv]
  ring

end ColumnarRecombinationAndTheGaussianShape
